import Mathlib

/-!
# Current decay and arc energy after voltage reversal in a sputtering supply

An arc burns on a sputtering target, in series with the supply and the loop inductance L. At time t = 0 the current is J, and the supply switches to a constant reverse voltage of magnitude Vr that opposes the current. The arc voltage has the constant magnitude Va, and L is constant. Without loop resistance the current falls linearly and reaches zero at time tf; from reversal until then the arc receives the energy L·J²·Va/(2(Va + Vr)). Eb is the largest energy the arc may receive in this period. Rs is a constant series resistance outside the arc, and curR is the current at time t when this resistance is present.
-/

open Real

namespace CurrentDecayAndArcEnergyAfter

/-- The linearly falling current J − (Va + Vr)·t/L satisfies the loop equation without resistance: L times its time derivative equals −(Va + Vr). -/
theorem linear_current_satisfies_loop_equation (t L J Va Vr : ℝ) (ht : 0 < t) (hL : 0 < L) (hJ : 0 < J) (hVa : 0 < Va) (hVr : 0 < Vr) :
    L * deriv (fun t ↦ J - (Va + Vr) * t / L) t = -(Va + Vr) := by
  have hder : HasDerivAt (fun t ↦ J - (Va + Vr) * t / L) _ t :=
    (((hasDerivAt_id' _).const_mul (Va + Vr)).div_const L).const_sub J
  rw [hder.deriv]
  field_simp

/-- The linearly falling current is zero at the time tf = L·J/(Va + Vr) after reversal. -/
theorem linear_current_zero_at_decay_time (L J Va Vr tf : ℝ) (hL : 0 < L) (hJ : 0 < J) (hVa : 0 < Va) (hVr : 0 < Vr)
    (etf : tf = L * J / (Va + Vr)) :
    J - (Va + Vr) * tf / L = 0 := by
  subst etf
  field_simp
  ring

/-- With the reverse voltage Va·(L·J²/(2·Eb) − 1), the formula for the arc energy without loop resistance gives exactly Eb. -/
theorem arc_energy_eq_limit_at_threshold_reverse_voltage (L J Va Eb : ℝ) (hL : 0 < L) (hJ : 0 < J) (hVa : 0 < Va) (hEb : 0 < Eb)
    (hne : 2 * (Va + Va * (L * J ^ 2 / (2 * Eb) - 1)) ≠ 0) :
    L * J ^ 2 * Va / (2 * (Va + Va * (L * J ^ 2 / (2 * Eb) - 1))) = Eb := by
  field_simp
  ring

/-- The derivative of the arc's energy fraction Va/(Va + Vr) with respect to the arc voltage Va, at fixed Vr, is Vr/(Va + Vr)². -/
theorem deriv_arc_energy_fraction_wrt_arc_voltage (Va Vr : ℝ) (hVa : 0 < Va) (hVr : 0 < Vr) :
    deriv (fun Va ↦ Va / (Va + Vr)) Va = Vr / (Va + Vr) ^ 2 := by
  have hder : HasDerivAt (fun Va ↦ Va / (Va + Vr)) _ Va :=
    (hasDerivAt_id' _).fun_div ((hasDerivAt_id' _).add_const Vr) (by positivity)
  rw [hder.deriv]
  ring

/-- With the series resistance Rs, the current (J + (Va + Vr)/Rs)·exp(−Rs·t/L) − (Va + Vr)/Rs satisfies the loop equation: L times its time derivative equals −(Va + Vr + Rs·curR). -/
theorem resistive_current_satisfies_loop_equation (t L J Va Vr Rs curR : ℝ) (ht : 0 < t) (hL : 0 < L) (hJ : 0 < J) (hVa : 0 < Va)
    (hVr : 0 < Vr) (hRs : 0 < Rs)
    (ecurR : curR = (J + (Va + Vr) / Rs) * exp ((-Rs) * t / L) - (Va + Vr) / Rs) :
    L * deriv (fun t ↦ (J + (Va + Vr) / Rs) * exp ((-Rs) * t / L) - (Va + Vr) / Rs) t = -(Va + Vr + Rs * curR) := by
  subst ecurR
  have hder : HasDerivAt (fun t ↦ (J + (Va + Vr) / Rs) * exp ((-Rs) * t / L) - (Va + Vr) / Rs) _ t :=
    ((((hasDerivAt_id' _).const_mul (-Rs)).div_const L).exp.const_mul (J + (Va + Vr) / Rs)).sub_const ((Va + Vr) / Rs)
  rw [hder.deriv]
  field_simp
  ring

end CurrentDecayAndArcEnergyAfter
